import Mathlib

/-!
# Growth and dissolution of an Ag₃Sn layer between silver and liquid tin

A flat Ag₃Sn layer, initially of zero thickness, grows on a silver pad and dissolves into liquid tin at its outer face. The silver supply has not run out. At layer thickness h, compound forms at the rate Ks/h, in thickness per time, with a constant coefficient Ks > 0. Dissolution makes the outer face recede at the constant rate bs > 0. Gs > 0 is the total thickness of compound formed since the start, including what has since dissolved. tG is the time needed to form Gs, and hG is the layer thickness still present at that time. The closed expressions for tG and hG in terms of Gs enter the theorems as premises.
-/

open Real

namespace GrowthAndDissolutionOfAnAg

/-- The derivative of the given formation time with respect to the total thickness formed, Gs, equals (Gs − bs·tG)/Ks. Here Gs − bs·tG is the total thickness formed minus the thickness dissolved. -/
theorem deriv_formation_time_eq_remaining_thickness_div_growth_coefficient (Ks bs Gs tG : ℝ) (hKs : 0 < Ks) (hbs : 0 < bs) (hGs : 0 < Gs)
    (etG : tG = Gs / bs - Ks / bs ^ 2 * (1 - exp ((-bs) * Gs / Ks))) :
    deriv (fun Gs ↦ Gs / bs - Ks / bs ^ 2 * (1 - exp ((-bs) * Gs / Ks))) Gs = (Gs - bs * tG) / Ks := by
  subst etG
  have hder : HasDerivAt (fun Gs ↦ Gs / bs - Ks / bs ^ 2 * (1 - exp ((-bs) * Gs / Ks))) _ Gs :=
    ((hasDerivAt_id' _).div_const bs).fun_sub (((((hasDerivAt_id' _).const_mul (-bs)).div_const Ks).exp.const_sub 1).const_mul (Ks / bs ^ 2))
  rw [hder.deriv]
  field_simp
  ring

/-- With the given expressions for tG and hG, the total thickness formed, Gs, minus the dissolved thickness bs·tG equals the layer thickness hG. -/
theorem formed_minus_dissolved_eq_layer_thickness (Ks bs Gs hG tG : ℝ) (hKs : 0 < Ks) (hbs : 0 < bs) (hGs : 0 < Gs)
    (ehG : hG = Ks / bs * (1 - exp ((-bs) * Gs / Ks)))
    (etG : tG = Gs / bs - Ks / bs ^ 2 * (1 - exp ((-bs) * Gs / Ks))) :
    Gs - bs * tG = hG := by
  subst etG ehG
  field_simp
  ring

end GrowthAndDissolutionOfAnAg
